import Mathlib

/-!
# Pyrometer temperature error and the emissivity of an oxide-covered wafer

A controller holds a wafer at the displayed temperature t0 of a narrow-band pyrometer. The signal is the wafer's own emission and follows Wien's law. The instrument is set to the emissivity a, while the true emissivity is b. With v = hν/k (Planck's constant times the pyrometer frequency, divided by Boltzmann's constant), the true absolute temperature is T = 1/(1/t0 + log(b/a)/v).

The viewed face may carry a flat, lossless oxide of refractive index g on a wafer of real index m, seen at normal incidence from an ambient of index 1. All light entering the wafer is absorbed. For a quarter-wave oxide, the emissivity of the bare wafer divided by that of the covered wafer is ((g² + m)/(g(1 + m)))².
-/

open Real

namespace PyrometerTemperatureErrorAndTheEmissivity

/-- At fixed displayed temperature and emissivity setting, the derivative of the true temperature T with respect to the true emissivity b is −T²/(v b). -/
theorem deriv_true_temperature_wrt_emissivity (a b t0 v : ℝ) (ha : 0 < a) (hb : 0 < b) (ht0 : 0 < t0) (hv : 0 < v)
    (hne : 1 / t0 + log (b / a) / v ≠ 0) :
    deriv (fun b ↦ 1 / (1 / t0 + log (b / a) / v)) b = (-(1 / (1 / t0 + log (b / a) / v)) ^ 2) / (v * b) := by
  have hder : HasDerivAt (fun b ↦ 1 / (1 / t0 + log (b / a) / v)) _ b :=
    (hasDerivAt_const _ 1).fun_div (((((hasDerivAt_id' _).div_const a).log (by positivity)).div_const v).const_add (1 / t0)) hne
  rw [hder.deriv]
  field_simp
  ring

/-- In the fraction whose square is the quarter-wave emissivity ratio, the denominator g(1 + m) minus the numerator g² + m equals (g − 1)(m − g). -/
theorem quarter_wave_ratio_denominator_sub_numerator (g m : ℝ) (hg : 0 < g) (hm : 0 < m) :
    g * (1 + m) - (g ^ 2 + m) = (g - 1) * (m - g) := by
  ring

end PyrometerTemperatureErrorAndTheEmissivity
